import Mathlib

/-!
# Cation exchange on a lattice: dilute MgO–CaO and an ordered compound

Two kinds of cation share the sites of a fixed lattice without vacancies. Energies are counted from the pure phases, and thermal disorder is kept to first order in single exchanged cations. th is the thermal energy kT.

In (Mg,Ca)O, n and p are the occupations of two neighbouring cation sites, 0 for Mg and 1 for Ca. Near pure MgO, xx is the Ca fraction of the cations and aa the energy cost of a single Ca.

A separate model has cations A and B and an ordered compound with equal numbers of both, whose ground-state energy is −dl per site. There dp is the energy cost of a B on an A site, dm that of an A on a B site, and m the exchange potential, that is, the chemical potential of B minus that of A, with the pure-phase energies subtracted.
-/

open Real

namespace CationExchangeOnALatticeDilute

/-- With the spin variables 2n − 1 and 2p − 1 of two sites, one minus the product of the spins equals 2(n + p − 2np) in terms of the occupations. -/
theorem unlike_pair_factor_in_occupations (n p : ℝ) :
    1 - (2 * n - 1) * (2 * p - 1) = 2 * (n + p - 2 * n * p) := by
  ring

/-- The derivative of the dilute-solution free energy per site, aa·xx + kT(xx ln xx − xx), with respect to the Ca fraction xx is aa + kT ln xx. -/
theorem deriv_dilute_free_energy_wrt_ca_fraction (th xx aa : ℝ) (hth : 0 < th) (hxx : 0 < xx) (haa : 0 < aa) :
    deriv (fun xx ↦ aa * xx + th * (xx * log xx - xx)) xx = aa + th * log xx := by
  have hder : HasDerivAt (fun xx ↦ aa * xx + th * (xx * log xx - xx)) _ xx :=
    ((hasDerivAt_id' _).const_mul aa).fun_add ((((hasDerivAt_id' _).fun_mul ((hasDerivAt_id' _).log (by positivity))).fun_sub (hasDerivAt_id' _)).const_mul th)
  rw [hder.deriv]
  field_simp
  ring

/-- Minus the derivative of the compound's first-order potential per site with respect to the exchange potential m is one half plus half the difference between the Boltzmann factors for a B on an A site and an A on a B site. This is the B fraction of the compound at this order. -/
theorem compound_b_fraction_from_potential (m th dl dp dm : ℝ) (hth : 0 < th) (hdl : 0 < dl) (hdp : 0 < dp) (hdm : 0 < dm) :
    -deriv (fun m ↦ (-dl) - m / 2 - th / 2 * (exp ((-(dp - m)) / th) + exp ((-(dm + m)) / th))) m = 1 / 2 + (exp ((-(dp - m)) / th) - exp ((-(dm + m)) / th)) / 2 := by
  have hder : HasDerivAt (fun m ↦ (-dl) - m / 2 - th / 2 * (exp ((-(dp - m)) / th) + exp ((-(dm + m)) / th))) _ m :=
    (((hasDerivAt_id' _).div_const 2).const_sub (-dl)).fun_sub (((((hasDerivAt_id' _).const_sub dp).fun_neg.div_const th).exp.fun_add (((hasDerivAt_id' _).const_add dm).fun_neg.div_const th).exp).const_mul (th / 2))
  rw [hder.deriv]
  field_simp
  ring

end CationExchangeOnALatticeDilute
